import Mathlib

/-!
# Venting of a leaking gas line: subsonic outflow and a gradually closing valve

An ideal gas at constant temperature T and pressure p in a line of volume V escapes isentropically through a converging leak to ambient pressure pₐ. Here ga is the heat capacity ratio and ma the outlet Mach number. For subsonic outflow, p/pₐ = θ^(ga/(ga − 1)), where θ = 1 + (ga − 1)·ma²/2; log is the natural logarithm.

A choked leak has molar rate ṅ₀·p/p₀, where p₀ and ṅ₀ are the initial pressure and rate. The supply valve closes over the stroke time tc, and sv is the time since closing began. During the stroke the inflow is ṅ₀·(1 − sv/tc). The time constant ta = p₀V/(ṅ₀RT), with R the gas constant, is the initial inventory divided by the initial rate. While the leak is choked during the stroke, the mole balance for y = p/p₀ reads dy/dsv = (1 − sv/tc − y)/ta.
-/

open Real

namespace VentingOfALeakingGasLine

/-- For positive ga and ma with ga ≠ 1 and θ ≠ 0, the derivative of ga/(ga − 1)·log θ, the subsonic expression for log(p/pₐ), with respect to the outlet Mach number ma is ga·ma/θ. -/
theorem log_pressure_ratio_deriv_wrt_mach_number (ga ma : ℝ) (hga : 0 < ga) (hma : 0 < ma) (hne : ga - 1 ≠ 0)
    (hne1 : 1 + (ga - 1) * ma ^ 2 / 2 ≠ 0) :
    deriv (fun ma ↦ ga / (ga - 1) * log (1 + (ga - 1) * ma ^ 2 / 2)) ma = ga * ma / (1 + (ga - 1) * ma ^ 2 / 2) := by
  have hder : HasDerivAt (fun ma ↦ ga / (ga - 1) * log (1 + (ga - 1) * ma ^ 2 / 2)) _ ma :=
    ((((((hasDerivAt_id' _).fun_pow 2).const_mul (ga - 1)).div_const 2).const_add 1).log hne1).const_mul (ga / (ga - 1))
  rw [hder.deriv]
  field_simp
  ring

/-- For positive sv, ta and tc, the function y = 1 − sv/tc + (ta/tc)·(1 − exp(−sv/ta)) satisfies dy/dsv = (1 − sv/tc − y)/ta, the mole balance of a line with a choked leak and a linearly falling inflow. -/
theorem pressure_ratio_solves_choked_balance_during_linear_stroke (sv ta tc : ℝ) (hsv : 0 < sv) (hta : 0 < ta) (htc : 0 < tc) :
    deriv (fun sv ↦ 1 - sv / tc + ta / tc * (1 - exp ((-sv) / ta))) sv = (1 - sv / tc - (1 - sv / tc + ta / tc * (1 - exp ((-sv) / ta)))) / ta := by
  have hder : HasDerivAt (fun sv ↦ 1 - sv / tc + ta / tc * (1 - exp ((-sv) / ta))) _ sv :=
    (((hasDerivAt_id' _).div_const tc).const_sub 1).fun_add ((((hasDerivAt_id' _).fun_neg.div_const ta).exp.const_sub 1).const_mul (ta / tc))
  rw [hder.deriv]
  field_simp
  ring

end VentingOfALeakingGasLine
